import Mathlib

/-!
# Oxygen-open convex hull and tie-line reversal in a model Sr–Ti–Si–O system

Pure solids exchange oxygen with an ideal gas. Stable solids lie on the lower convex hull of φ = (g − xo·μO)/(1 − xo) over the Sr, Ti, Si fractions; g is Gibbs energy per mole of atoms, xo the oxygen atom fraction, μO the chemical potential of oxygen atoms. A formula unit has nox oxygen and ncons other atoms. ga, gd, gp, gz are the formation Gibbs energies of SrO, TiSi₂, SrTiO₃, SrSiO₃; Si has φ = 0.

A reaction releasing ns moles of O₂ reverses at pressure p*, with ln(p*/p₀) = −ΔG⁰/(ns·Rg·ts). Rg is the gas constant, ts temperature, p₀ standard pressure, and ΔG⁰ = Hs − ts·Ss (standard reaction enthalpy Hs, entropy Ss).

Each comment specifies the Gibbs energy gg and chemical potential w. The theorems assume all variables positive, although the model's formation energies and μO are negative.
-/

open Real

namespace OxygenOpenConvexHullAndTie

/-- For a solid with Gibbs energy gg per mole of formula units, at w = μO, the potential φ formed from per-atom quantities equals (gg − nox·w)/ncons, the open-system potential per mole of non-oxygen atoms. -/
theorem hull_potential_eq_potential_per_conserved_atom (gg nox ncons w : ℝ) (hgg : 0 < gg) (hnox : 0 < nox) (hncons : 0 < ncons) (hw : 0 < w)
    (hne : 1 - nox / (nox + ncons) ≠ 0) :
    (gg / (nox + ncons) - nox / (nox + ncons) * w) / (1 - nox / (nox + ncons)) = (gg - nox * w) / ncons := by
  grind

/-- At fixed Gibbs energy gg per mole of atoms and fixed oxygen fraction xo, the derivative of φ with respect to w = μO is −xo/(1 − xo). -/
theorem hull_potential_deriv_oxygen_potential (gg w xo : ℝ) (hgg : 0 < gg) (hw : 0 < w) (hxo : 0 < xo) (hne : 1 - xo ≠ 0) :
    deriv (fun w ↦ (gg - xo * w) / (1 - xo)) w = (-xo) / (1 - xo) := by
  have hder : HasDerivAt (fun w ↦ (gg - xo * w) / (1 - xo)) _ w :=
    (((hasDerivAt_id' _).const_mul xo).const_sub gg).div_const (1 - xo)
  rw [hder.deriv]
  ring

/-- At fixed temperature, the derivative of ln(p*/p₀) with respect to the standard reaction Gibbs energy gg = ΔG⁰ is −1/(ns·Rg·ts). -/
theorem log_reversal_pressure_deriv_reaction_gibbs_energy (gg Rg ts ns : ℝ) (hgg : 0 < gg) (hRg : 0 < Rg) (hts : 0 < ts) (hns : 0 < ns) :
    deriv (fun gg ↦ log (exp ((-gg) / (ns * Rg * ts)))) gg = (-1) / (ns * Rg * ts) := by
  have hder : HasDerivAt (fun gg ↦ log (exp ((-gg) / (ns * Rg * ts)))) _ gg :=
    ((hasDerivAt_id' _).fun_neg.div_const (ns * Rg * ts)).exp.log (by positivity)
  rw [hder.deriv]
  field_simp

/-- At their crossing, with (Sr, Ti, Si) fractions (1/4, 1/4, 1/2), the height φ of the SrO–TiSi₂ segment minus that of the SrTiO₃–Si segment is (ga + gd − gp + w)/4. Here w = 2μO is the chemical potential of O₂. -/
theorem oxide_silicide_tie_line_gap (w ga gd gp : ℝ) (hw : 0 < w) (hga : 0 < ga) (hgd : 0 < gd) (hgp : 0 < gp) :
    (ga - w / 2) / 4 + 3 / 4 * (gd / 3) - 1 / 2 * (gp - 3 * w / 2) / 2 = (ga + gd - gp + w) / 4 := by
  ring

/-- With Hs and Ss independent of temperature, the derivative of ln(p*/p₀) with respect to the temperature ts is Hs/(ns·Rg·ts²). -/
theorem log_reversal_pressure_deriv_temperature (Hs Ss Rg ts ns : ℝ) (hHs : 0 < Hs) (hSs : 0 < Ss) (hRg : 0 < Rg) (hts : 0 < ts)
    (hns : 0 < ns) :
    deriv (fun ts ↦ (-(Hs - ts * Ss)) / (ns * Rg * ts)) ts = Hs / (ns * Rg * ts ^ 2) := by
  have hder : HasDerivAt (fun ts ↦ (-(Hs - ts * Ss)) / (ns * Rg * ts)) _ ts :=
    (((hasDerivAt_id' _).mul_const Ss).const_sub Hs).fun_neg.fun_div ((hasDerivAt_id' _).const_mul (ns * Rg)) (by positivity)
  rw [hder.deriv]
  field_simp
  ring

/-- At their crossing, with (Sr, Ti, Si) fractions (1/5, 1/5, 3/5), the height φ of the SrSiO₃–TiSi₂ segment minus that of the SrTiO₃–Si segment is (gz + gd − gp)/5. The chemical potential of O₂, w = 2μO, cancels. -/
theorem silicate_silicide_tie_line_gap_independent_of_oxygen_potential (w gd gp gz : ℝ) (hw : 0 < w) (hgd : 0 < gd) (hgp : 0 < gp) (hgz : 0 < gz) :
    2 / 5 * (gz - 3 * w / 2) / 2 + 3 / 5 * (gd / 3) - 2 / 5 * (gp - 3 * w / 2) / 2 = (gz + gd - gp) / 5 := by
  ring

end OxygenOpenConvexHullAndTie
